import Mathlib

/-!
# Transport of a trapped ion: initial conditions of the displacement and the trap shift in a uniform field

An ion is carried a distance d in time T by a one-dimensional harmonic trap of constant angular frequency ω, whose centre follows X(t) = d[t/T − sin(Ωt)/(2π)], with Ω = 2π/T. The ion starts in the ground state. In the first two theorems, sv is s = ω/Ω, the number of trap periods in the transport, and th is the phase θ = Ωt. For s ≠ 1, the displacement u of the wave packet's centre from the trap centre is taken as given: u/d = −[sin θ − sin(sθ)/s]/[2π(s² − 1)].

The last theorem adds a uniform gravitational field along the trap axis, with equal gravitational and inertial mass. There x is the position, increasing along the field, ms the mass m, w the angular frequency ω, a the trap centre X, and k the gravitational acceleration g.
-/

open Real

namespace TransportOfATrappedIonInitial

/-- For s > 0 and s ≠ 1, the scaled displacement u/d from the trap centre is zero at the start of the transport, θ = 0. -/
theorem displacement_vanishes_at_start (sv : ℝ) (hsv : 0 < sv) (hne : 2 * π * (sv ^ 2 - 1) ≠ 0) :
    (-(sin 0 - sin (sv * 0) / sv)) / (2 * π * (sv ^ 2 - 1)) = 0 := by
  norm_num

/-- For s > 0 and s ≠ 1, the derivative of the scaled displacement u/d with respect to the phase θ = Ωt is zero at θ = 0. -/
theorem displacement_derivative_vanishes_at_start (sv : ℝ) (hsv : 0 < sv) (hne : 2 * π * (sv ^ 2 - 1) ≠ 0) :
    deriv (fun th ↦ (-(sin th - sin (sv * th) / sv)) / (2 * π * (sv ^ 2 - 1))) 0 = 0 := by
  have hder : HasDerivAt (fun th ↦ (-(sin th - sin (sv * th) / sv)) / (2 * π * (sv ^ 2 - 1))) _ 0 :=
    ((hasDerivAt_id' _).sin.fun_sub (((hasDerivAt_id' _).const_mul sv).sin.div_const sv)).fun_neg.div_const (2 * π * (sv ^ 2 - 1))
  rw [hder.deriv]
  field_simp
  ring

/-- For positive x, m, ω, X and g, the potential ½mω²(x − X)² − mgx equals a harmonic potential of the same frequency centred at X + g/ω², plus the position-independent terms −mgX − mg²/(2ω²). -/
theorem uniform_field_shifts_trap_centre (x ms w a k : ℝ) (hx : 0 < x) (hms : 0 < ms) (hw : 0 < w) (ha : 0 < a) (hk : 0 < k) :
    ms * w ^ 2 * (x - a) ^ 2 / 2 - ms * k * x = ms * w ^ 2 * (x - a - k / w ^ 2) ^ 2 / 2 - ms * k * a - ms * k ^ 2 / (2 * w ^ 2) := by
  field_simp
  ring

end TransportOfATrappedIonInitial
